import Mathlib

/-!
# Boundary slopes of a surface-active resin's depth profile in a resist film

A resist film of thickness L contains a resin that is favoured at the top surface. Depth z runs from the top surface, z = 0, to the neutral substrate, z = L. The resin's local volume fraction deviates from its mean by u(z), and the total amount of resin is fixed, so u integrates to zero over the film. The model free energy per area is the integral of (A/2)·u² + (kap/2)·u′² over the depth, minus g·u(0), where u′ = du/dz and A, kap and g are positive. The length xi is √(kap/A). The equilibrium profile is u(z) = (g·xi/kap)·[cosh((L − z)/xi)/sinh(L/xi) − xi/L]. The theorems concern the slope of this profile at the two faces of the film.
-/

open Real

namespace BoundarySlopesOfASurfaceActive

/-- At the top surface, z = 0, the derivative of the profile u with respect to depth is −g/kap. -/
theorem profile_slope_at_top_surface (xi kap g L : ℝ) (hxi : 0 < xi) (hkap : 0 < kap) (hg : 0 < g) (hL : 0 < L) :
    deriv (fun z ↦ g * xi / kap * (cosh ((L - z) / xi) / sinh (L / xi) - xi / L)) 0 = (-g) / kap := by
  have hder : HasDerivAt (fun z ↦ g * xi / kap * (cosh ((L - z) / xi) / sinh (L / xi) - xi / L)) _ 0 :=
    (((((hasDerivAt_id' _).const_sub L).div_const xi).cosh.div_const (sinh (L / xi))).sub_const (xi / L)).const_mul (g * xi / kap)
  rw [hder.deriv]
  field_simp
  ring

/-- At the substrate, z = L, the derivative of the profile u with respect to depth is zero. -/
theorem profile_slope_zero_at_substrate (xi kap g L : ℝ) (hxi : 0 < xi) (hkap : 0 < kap) (hg : 0 < g) (hL : 0 < L) :
    deriv (fun z ↦ g * xi / kap * (cosh ((L - z) / xi) / sinh (L / xi) - xi / L)) L = 0 := by
  have hder : HasDerivAt (fun z ↦ g * xi / kap * (cosh ((L - z) / xi) / sinh (L / xi) - xi / L)) _ L :=
    (((((hasDerivAt_id' _).const_sub L).div_const xi).cosh.div_const (sinh (L / xi))).sub_const (xi / L)).const_mul (g * xi / kap)
  rw [hder.deriv]
  norm_num

end BoundarySlopesOfASurfaceActive
